import Mathlib

/-!
# Thermodynamic rate control by a site blocker: CO and O₂ on platinum

In a model platinum surface, equivalent, non-interacting sites each hold at most one particle. CO is in adsorption equilibrium and oxygen coverage is negligible. The rate-limiting O₂ dissociation needs ns free sites, so its rate is r = A·Z^(−ns), with A the bare-surface rate and Z the site partition sum. Here Z = 1 + x, where x = Kp is the statistical weight of a CO-covered site (K: adsorption constant, p: CO pressure). A second blocker of weight b makes Z = 1 + b + x. CO coverage is θ = x/Z, and −ns·log Z is ln(r/A).

An adsorbate's weight is proportional to exp(−G/kT), with G its bound free energy and kT the thermal energy. Its degree of rate control, ∂ln r/∂(−G/kT) at fixed A, is therefore its weight times the derivative of ln(r/A) with respect to that weight. dd is a rise of CO's G, in units of kT.
-/

open Real

namespace ThermodynamicRateControlByASite

/-- With CO as the only blocker, its degree of rate control X = x·d ln(r/A)/dx, assumed nonzero, satisfies −1/X = 1/ns + 1/(ns·x). -/
theorem neg_inverse_rate_control_linear_in_inverse_weight (x ns : ℝ) (hx : 0 < x) (hns : 0 < ns)
    (hne : x * deriv (fun x ↦ (-ns) * log (1 + x)) x ≠ 0) :
    (-1) / (x * deriv (fun x ↦ (-ns) * log (1 + x)) x) = 1 / ns + 1 / (ns * x) := by
  have hder : HasDerivAt (fun x ↦ (-ns) * log (1 + x)) _ x :=
    (((hasDerivAt_id' _).const_add 1).log (by positivity)).const_mul (-ns)
  rw [hder.deriv]
  field_simp
  ring

/-- With CO as the only blocker, the derivative of ln(r/A) with respect to the CO weight x is −ns at x = 0. -/
theorem log_rate_slope_at_zero_co_weight (ns : ℝ) (hns : 0 < ns) :
    deriv (fun x ↦ (-ns) * log (1 + x)) 0 = -ns := by
  have hder : HasDerivAt (fun x ↦ (-ns) * log (1 + x)) _ 0 :=
    (((hasDerivAt_id' _).const_add 1).log (by positivity)).const_mul (-ns)
  rw [hder.deriv]
  ring

/-- The single-blocker coverage formula, evaluated at the rescaled CO weight x/(1 + b), equals the CO coverage x/(1 + b + x) in the presence of a second blocker. -/
theorem rescaled_weight_gives_true_co_coverage (x b : ℝ) (hx : 0 < x) (hb : 0 < b) :
    x / (1 + b) / (1 + x / (1 + b)) = x / (1 + b + x) := by
  field_simp

/-- The second blocker's degree of rate control, b·∂ln(r/A)/∂b, equals −ns·(1 − θ)·b/(1 + b), where θ = x/(1 + b + x) is the CO coverage. -/
theorem second_blocker_degree_of_rate_control (x b ns : ℝ) (hx : 0 < x) (hb : 0 < b) (hns : 0 < ns) :
    b * deriv (fun b ↦ (-ns) * log (1 + b + x)) b = (-ns) * (1 - x / (1 + b + x)) * b / (1 + b) := by
  have hder : HasDerivAt (fun b ↦ (-ns) * log (1 + b + x)) _ b :=
    ((((hasDerivAt_id' _).const_add 1).add_const x).log (by positivity)).const_mul (-ns)
  rw [hder.deriv]
  field_simp
  ring

/-- With CO as the only blocker, weakening its binding so that x becomes x·exp(−dd) multiplies the site partition sum by 1 − θ·(1 − exp(−dd)), where θ = x/(1 + x) is the original coverage. -/
theorem partition_sum_ratio_for_weaker_co_binding (x dd : ℝ) (hx : 0 < x) (hdd : 0 < dd) :
    (1 + x * exp (-dd)) / (1 + x) = 1 - x / (1 + x) * (1 - exp (-dd)) := by
  field_simp
  ring

end ThermodynamicRateControlByASite
